import Mathlib

/-!
# Steady fraction of radical sites on a diamond surface under atomic hydrogen

Each site of a hydrogen-covered diamond surface is closed (C–H) or open (a radical). Sites are equivalent and independent, and gas densities are constant. Abstraction by H opens a site (rate coefficient q1); capping by H (q2) and reverse abstraction by H₂ (q3) close it. x and y are the number densities of H and H₂. With opening rate ra = q1·x and closing rate rb = q2·x + q3·y, the open fraction θ obeys dθ/dt = ra·(1 − θ) − rb·θ, where t is time; th0 is the initial fraction. During growth, methyl attachment also closes open sites, at rate rg. In the theorem on temperature dependence, Th is the thermal energy k_BT, Ea a reaction's threshold energy, and q1 instead the temperature-independent prefactor in its rate coefficient q1·√Th·exp(−Ea/Th). All variables are positive.
-/

open Real

namespace SteadyFractionOfRadicalSitesOn

/-- At the open fraction f = q1/(q1 + q2 + q3·y/x), the rate of abstraction per site, q1·x·(1 − f), equals the combined rate of capping and reverse abstraction, (q2·x + q3·y)·f. -/
theorem steady_fraction_balances_opening_and_closing (q1 q2 q3 x y : ℝ) (hq1 : 0 < q1) (hq2 : 0 < q2) (hq3 : 0 < q3) (hx : 0 < x) (hy : 0 < y) :
    q1 * x * (1 - q1 / (q1 + q2 + q3 * y / x)) = (q2 * x + q3 * y) * q1 / (q1 + q2 + q3 * y / x) := by
  field_simp
  ring

/-- With f = ra/(ra + rb), the function θ(t) = f + (th0 − f)·exp(−(ra + rb)·t) satisfies the site balance dθ/dt = ra·(1 − θ) − rb·θ at positive times. -/
theorem exponential_relaxation_solves_site_balance (t ra rb th0 : ℝ) (ht : 0 < t) (hra : 0 < ra) (hrb : 0 < rb) (hth0 : 0 < th0) :
    deriv (fun t ↦ ra / (ra + rb) + (th0 - ra / (ra + rb)) * exp ((-(ra + rb)) * t)) t = ra * (1 - (ra / (ra + rb) + (th0 - ra / (ra + rb)) * exp ((-(ra + rb)) * t))) - rb * (ra / (ra + rb) + (th0 - ra / (ra + rb)) * exp ((-(ra + rb)) * t)) := by
  have hder : HasDerivAt (fun t ↦ ra / (ra + rb) + (th0 - ra / (ra + rb)) * exp ((-(ra + rb)) * t)) _ t :=
    (((hasDerivAt_id' _).const_mul (-(ra + rb))).exp.const_mul (th0 - ra / (ra + rb))).const_add (ra / (ra + rb))
  rw [hder.deriv]
  field_simp
  ring

/-- The steady open fraction equals the plateau value q1/(q1 + q2) times x/(x + n_c), where n_c = q3·y/(q1 + q2) is the crossover density. -/
theorem steady_fraction_in_plateau_and_crossover_form (q1 q2 q3 x y : ℝ) (hq1 : 0 < q1) (hq2 : 0 < q2) (hq3 : 0 < q3) (hx : 0 < x) (hy : 0 < y) :
    q1 / (q1 + q2 + q3 * y / x) = q1 / (q1 + q2) * x / (x + q3 * y / (q1 + q2)) := by
  field_simp

/-- At fixed H₂ density and rate coefficients, the logarithmic sensitivity x·∂(ln f)/∂x of the steady open fraction f to the H density equals n_c/(x + n_c), where n_c = q3·y/(q1 + q2). -/
theorem log_sensitivity_of_steady_fraction_to_atomic_hydrogen (q1 q2 q3 x y : ℝ) (hq1 : 0 < q1) (hq2 : 0 < q2) (hq3 : 0 < q3) (hx : 0 < x) (hy : 0 < y) :
    x * deriv (fun x ↦ log (q1 / (q1 + q2 + q3 * y / x))) x = q3 * y / (q1 + q2) / (x + q3 * y / (q1 + q2)) := by
  have hder : HasDerivAt (fun x ↦ log (q1 / (q1 + q2 + q3 * y / x))) _ x :=
    ((hasDerivAt_const _ q1).fun_div (((hasDerivAt_const _ (q3 * y)).fun_div (hasDerivAt_id' _) (by positivity)).const_add (q1 + q2)) (by positivity)).log (by positivity)
  rw [hder.deriv]
  field_simp
  ring

/-- The mean open duration 1/rb, divided by the sum of the mean open and closed durations 1/rb + 1/ra, equals the steady open fraction ra/(ra + rb). -/
theorem open_time_share_eq_steady_fraction (ra rb : ℝ) (hra : 0 < ra) (hrb : 0 < rb) :
    1 / rb / (1 / rb + 1 / ra) = ra / (ra + rb) := by
  field_simp

/-- For a rate coefficient k = q1·√Th·exp(−Ea/Th), the apparent activation energy Th²·d(ln k)/dTh equals the threshold energy Ea plus half the thermal energy Th. -/
theorem apparent_activation_energy_of_rate_coefficient (Th q1 Ea : ℝ) (hTh : 0 < Th) (hq1 : 0 < q1) (hEa : 0 < Ea) :
    Th ^ 2 * deriv (fun Th ↦ log (q1 * √Th * exp ((-Ea) / Th))) Th = Ea + Th / 2 := by
  have hder : HasDerivAt (fun Th ↦ log (q1 * √Th * exp ((-Ea) / Th))) _ Th :=
    ((((hasDerivAt_id' _).sqrt (by positivity)).const_mul q1).fun_mul ((hasDerivAt_const _ (-Ea)).fun_div (hasDerivAt_id' _) (by positivity)).exp).log (by positivity)
  rw [hder.deriv]
  field_simp
  rw [Real.sq_sqrt (by positivity)]
  ring

/-- The steady open fraction with methyl attachment, ra/(ra + rb + rg), equals the fraction without attachment divided by 1 + rg·τ, where τ = 1/(ra + rb) is the relaxation time without attachment. -/
theorem growth_fraction_in_terms_of_fraction_without_growth (ra rb rg : ℝ) (hra : 0 < ra) (hrb : 0 < rb) (hrg : 0 < rg) :
    ra / (ra + rb + rg) = ra / (ra + rb) / (1 + rg / (ra + rb)) := by
  field_simp

/-- The steady open fraction with methyl attachment equals the same plateau value q1/(q1 + q2) times x/(x + n_c + rg/(q1 + q2)). The crossover density n_c = q3·y/(q1 + q2) is thus raised by rg/(q1 + q2). -/
theorem attachment_shifts_crossover_and_keeps_plateau (q1 q2 q3 x y rg : ℝ) (hq1 : 0 < q1) (hq2 : 0 < q2) (hq3 : 0 < q3) (hx : 0 < x)
    (hy : 0 < y) (hrg : 0 < rg) :
    q1 * x / (q1 * x + q2 * x + q3 * y + rg) = q1 / (q1 + q2) * x / (x + q3 * y / (q1 + q2) + rg / (q1 + q2)) := by
  field_simp

end SteadyFractionOfRadicalSitesOn
